import Mathlib

/-!
# Chemical diffusion in nickel-deficient NiO with a fixed donor

In Ni₁₋ₓO, doubly negative nickel vacancies and singly positive holes diffuse together without net current. Both are dilute and ideal, and the oxygen sublattice is fixed. The molar concentrations are cv for vacancies, ph for holes and cd for a uniform, immobile donor of charge +1; neutrality gives cv = (ph + cd)/2. The diffusivities are p for vacancies and q for holes, and s1 and s2 are the corresponding partial conductivities from the Nernst–Einstein relation. Fa is the Faraday constant and g is RT. Up to a constant, the chemical potential of oxygen (half that of O₂) is g (log cv + 2 log ph). It is differentiated with respect to ph at fixed cd, and the factor 2 turns this into the derivative with respect to cv. Dgen is the chemical diffusion coefficient written in terms of cv, ph, p and q, and s is a common scaling factor for the concentrations.
-/

open Real

namespace ChemicalDiffusionInNickelDeficientNio

/-- With a fixed donor concentration, the derivative of the oxygen chemical potential with respect to the vacancy concentration is RT times the sum of 1/cv and 4/ph. -/
theorem oxygen_potential_deriv_wrt_vacancy_concentration (g ph cd cv : ℝ) (hg : 0 < g) (hph : 0 < ph) (hcd : 0 < cd) (ecv : cv = (ph + cd) / 2) :
    2 * deriv (fun ph ↦ g * (log ((ph + cd) / 2) + 2 * log ph)) ph = g * (1 / cv + 4 / ph) := by
  subst ecv
  have hder : HasDerivAt (fun ph ↦ g * (log ((ph + cd) / 2) + 2 * log ph)) _ ph :=
    (((((hasDerivAt_id' _).add_const cd).div_const 2).log (by positivity)).fun_add (((hasDerivAt_id' _).log (by positivity)).const_mul 2)).const_mul g
  rw [hder.deriv]
  ring

/-- With Nernst–Einstein conductivities and the ideal oxygen chemical potential inserted, Wagner's formula for the chemical diffusion coefficient equals Dgen. -/
theorem wagner_formula_eq_dilute_chemical_diffusivity (Fa g ph cd p q cv Dgen s1 s2 : ℝ) (hFa : 0 < Fa) (hg : 0 < g) (hph : 0 < ph)
    (hcd : 0 < cd) (hp : 0 < p) (hq : 0 < q) (ecv : cv = (ph + cd) / 2)
    (eDgen : Dgen = (4 * cv + ph) * p * q / (4 * cv * p + ph * q))
    (es1 : s1 = 4 * Fa ^ 2 * cv * p / g) (es2 : s2 = Fa ^ 2 * ph * q / g) :
    s1 * s2 / (s1 + s2) / (4 * Fa ^ 2) * 2 * deriv (fun ph ↦ g * (log ((ph + cd) / 2) + 2 * log ph)) ph = Dgen := by
  subst es2 es1 eDgen ecv
  have hder : HasDerivAt (fun ph ↦ g * (log ((ph + cd) / 2) + 2 * log ph)) _ ph :=
    (((((hasDerivAt_id' _).add_const cd).div_const 2).log (by positivity)).fun_add (((hasDerivAt_id' _).log (by positivity)).const_mul 2)).const_mul g
  rw [hder.deriv]
  field_simp
  ring

/-- Without a donor, the expression for the chemical diffusion coefficient reduces to 3pq/(q + 2p), which does not contain the hole concentration. -/
theorem chemical_diffusivity_without_donor (ph p q : ℝ) (hph : 0 < ph) (hp : 0 < p) (hq : 0 < q)
    (hne : 4 * ((ph + 0) / 2) * p + ph * q ≠ 0) :
    (4 * ((ph + 0) / 2) + ph) * p * q / (4 * ((ph + 0) / 2) * p + ph * q) = 3 * p * q / (q + 2 * p) := by
  field_simp
  ring

/-- Multiplying the vacancy and hole concentrations by the same positive factor s leaves the expression for the chemical diffusion coefficient unchanged. -/
theorem chemical_diffusivity_invariant_under_concentration_scaling (ph cd p q s cv Dgen : ℝ) (hph : 0 < ph) (hcd : 0 < cd) (hp : 0 < p) (hq : 0 < q)
    (hs : 0 < s) (ecv : cv = (ph + cd) / 2)
    (eDgen : Dgen = (4 * cv + ph) * p * q / (4 * cv * p + ph * q)) :
    (4 * s * cv + s * ph) * p * q / (4 * s * cv * p + s * ph * q) = Dgen := by
  subst eDgen ecv
  field_simp

end ChemicalDiffusionInNickelDeficientNio
